import Mathlib

/-!
# Facet areas, volume and surface energy of a truncated silicon octahedron

A silicon crystal or void is the octahedron |x|+|y|+|z| ≤ a, with {111} faces at distance a/√3 from the centre. Facets have energies per area γ111, γ100, γ110.

Cutting the corners to fractional depth t ≤ 1/2 puts {100} planes at distance a(1−t), leaving total facet areas Ac100, Ac111 and volume Vc. Cutting the edges instead to fractional depth s ≤ 1/3 puts {110} planes at distance a(1−s)/√2, leaving total areas Ae110, Ae111 and volume Ve, the fraction Ds of the uncut volume. The area and volume formulas are premises.

The parameters u = 1−γ100/(√3·γ111) and w = 1−γ110/(√(3/2)·γ111), when positive and within these ranges, are the corner and edge depths of least energy at fixed volume (not proved here). The edge-cut body's surface energy is 4√3·γ111·a²·N(s), with N(s) = 1−3s²−6ws(1−2s).
-/

open Real

namespace FacetAreasVolumeAndSurfaceEnergy

/-- For the corner-cut octahedron, one third of the sum of facet area times distance from the centre, over the {111} and {100} facets, equals the volume Vc. -/
theorem corner_cut_volume_eq_sum_of_facet_pyramids (a t Ac100 Ac111 Vc : ℝ) (ha : 0 < a) (ht : 0 < t) (eAc100 : Ac100 = 12 * a ^ 2 * t ^ 2)
    (eAc111 : Ac111 = 4 * √3 * a ^ 2 * (1 - 3 * t ^ 2))
    (eVc : Vc = 4 * a ^ 3 * (1 - 3 * t ^ 3) / 3) :
    (a / √3 * Ac111 + a * (1 - t) * Ac100) / 3 = Vc := by
  subst eVc eAc111 eAc100
  field_simp
  ring

/-- With γ100/γ111 = √3(1−u), the surface energy of the corner-cut octahedron divided by γ111 equals 4√3·a²(1−3ut²). -/
theorem corner_cut_surface_energy (a t u Ac100 Ac111 : ℝ) (ha : 0 < a) (ht : 0 < t) (hu : 0 < u)
    (eAc100 : Ac100 = 12 * a ^ 2 * t ^ 2) (eAc111 : Ac111 = 4 * √3 * a ^ 2 * (1 - 3 * t ^ 2)) :
    Ac111 + √3 * (1 - u) * Ac100 = 4 * √3 * a ^ 2 * (1 - 3 * u * t ^ 2) := by
  subst eAc111 eAc100
  ring

/-- For the edge-cut octahedron, one third of the sum of facet area times distance from the centre, over the {111} and {110} facets, equals the volume Ve. -/
theorem edge_cut_volume_eq_sum_of_facet_pyramids (a s Ae110 Ae111 Ds Ve : ℝ) (ha : 0 < a) (hs : 0 < s)
    (eAe110 : Ae110 = 24 * √2 * a ^ 2 * s * (1 - 2 * s))
    (eAe111 : Ae111 = 4 * √3 * a ^ 2 * (1 - 3 * s) ^ 2)
    (eDs : Ds = 1 - 9 * s ^ 2 + 12 * s ^ 3) (eVe : Ve = 4 * a ^ 3 * Ds / 3) :
    (a / √3 * Ae111 + a * (1 - s) / √2 * Ae110) / 3 = Ve := by
  subst eVe eDs eAe111 eAe110
  field_simp
  ring

/-- At edge depth s = w, the energy factor N(s) equals the volume factor Ds, both being 1−9w²+12w³. -/
theorem edge_cut_energy_factor_eq_volume_factor_at_depth_w (w : ℝ) (hw : 0 < w) :
    1 - 3 * w ^ 2 - 6 * w * w * (1 - 2 * w) = 1 - 9 * w ^ 2 + 12 * w ^ 3 := by
  ring

/-- At corner depth t = 1−1/√3, the value of u for γ100 = γ111, the total {100} area 12a²t² equals 8(2−√3)a². -/
theorem area_100_at_equal_100_and_111_energies (a : ℝ) (ha : 0 < a) :
    12 * a ^ 2 * (1 - 1 / √3) ^ 2 = 8 * (2 - √3) * a ^ 2 := by
  grind

/-- At corner depth t = 1−1/√3, the value of u for γ100 = γ111, the total {111} area 4√3·a²(1−3t²) equals 12(2−√3)a². -/
theorem area_111_at_equal_100_and_111_energies (a : ℝ) (ha : 0 < a) :
    4 * √3 * a ^ 2 * (1 - 3 * (1 - 1 / √3) ^ 2) = 12 * (2 - √3) * a ^ 2 := by
  field_simp
  rw [Real.sq_sqrt (by positivity)]
  ring

end FacetAreasVolumeAndSurfaceEnergy
